import Mathlib

/-!
# Pump-down of a chamber with a Temkin wall

A chamber wall holds adsorbed molecules in equilibrium with an ideal gas at constant temperature. The adsorption sites do not interact, each follows a Langmuir isotherm, and their energies are spread uniformly over a range of width de. The wall coverage is then proportional to ln[(1 + x/pa)/(1 + x/pb)], where x is the gas pressure and pa and pb are the pressures at which the strongest and the weakest sites are half occupied.

For pressures far above pa and far below pb, the chamber is pumped at constant volume flow ss, with gas storage in the volume neglected and no leak. The pressure after time t is then 1/(1/q + ss·de·t/(ar·nm1·kt²)). Here q is the initial pressure, ar the wall area, nm1 the number of adsorption sites per unit area, and kt the thermal energy (Boltzmann's constant times temperature).
-/

open Real

namespace PumpDownOfAChamberWith

/-- The pressure x times the derivative of ln[(1 + x/pa)/(1 + x/pb)] with respect to x equals x/(x + pa) − x/(x + pb). This is the Langmuir occupancy of the strongest sites minus that of the weakest sites. -/
theorem isotherm_log_slope_eq_occupancy_difference (x pa pb : ℝ) (hx : 0 < x) (hpa : 0 < pa) (hpb : 0 < pb) :
    x * deriv (fun x ↦ log ((1 + x / pa) / (1 + x / pb))) x = x / (x + pa) - x / (x + pb) := by
  have hder : HasDerivAt (fun x ↦ log ((1 + x / pa) / (1 + x / pb))) _ x :=
    ((((hasDerivAt_id' _).div_const pa).const_add 1).fun_div (((hasDerivAt_id' _).div_const pb).const_add 1) (by positivity)).log (by positivity)
  rw [hder.deriv]
  field_simp
  ring

/-- At time zero, the pump-down formula gives the initial pressure q. -/
theorem pump_down_pressure_at_time_zero (q ss ar nm1 kt de : ℝ) (hq : 0 < q) (hss : 0 < ss) (har : 0 < ar) (hnm1 : 0 < nm1)
    (hkt : 0 < kt) (hde : 0 < de) (hne : 1 / q + ss * de * 0 / (ar * nm1 * kt ^ 2) ≠ 0) :
    1 / (1 / q + ss * de * 0 / (ar * nm1 * kt ^ 2)) = q := by
  field_simp
  ring

end PumpDownOfAChamberWith
